import Mathlib

/-!
# Self-reversal of a spectral line and its source function

A ray crosses a hot core and then a cooler shell, both with the same line profile. Their optical depths at line centre are tc (core) and ts (shell). The emergent line has a central dip exactly when (1 + tc/ts)·exp(−tc) is less than 1 minus the ratio of the shell's source function to the core's.

The source function is the ratio of the emission coefficient to the absorption coefficient net of stimulated emission. Within one layer, nl and nup are the populations of the lower and upper level, gl and gu their statistical weights, and Bul is the Einstein coefficient of stimulated emission, defined for specific intensity per unit frequency. By the Einstein relations, the coefficient of spontaneous emission is K·Bul with K = 2hν³/c², and that of absorption is (gu/gl)·Bul. The populations have a Boltzmann ratio at temperature T, and y = hν/(kT).
-/

open Real

namespace SelfReversalOfASpectralLine

/-- The derivative of (1 + tc/ts)·exp(−tc) with respect to the core depth tc, at fixed shell depth ts, is (1 − ts − tc)/ts · exp(−tc). -/
theorem deriv_dip_criterion_wrt_core_depth (tc ts : ℝ) (htc : 0 < tc) (hts : 0 < ts) :
    deriv (fun tc ↦ (1 + tc / ts) * exp (-tc)) tc = (1 - ts - tc) / ts * exp (-tc) := by
  have hder : HasDerivAt (fun tc ↦ (1 + tc / ts) * exp (-tc)) _ tc :=
    (((hasDerivAt_id' _).div_const ts).const_add 1).fun_mul (hasDerivAt_id' _).fun_neg.exp
  rw [hder.deriv]
  field_simp
  ring

/-- For a Boltzmann population ratio, the source function of the line, written with the Einstein relations inserted, equals the Planck function K/(exp(y) − 1). -/
theorem source_function_eq_planck_function (y gl gu nl Bul K nup : ℝ) (hy : 0 < y) (hgl : 0 < gl) (hgu : 0 < gu) (hnl : 0 < nl)
    (hBul : 0 < Bul) (hK : 0 < K) (hne : nl * gu / gl * Bul - nup * Bul ≠ 0)
    (hne1 : exp y - 1 ≠ 0) (enup : nup = nl * gu / gl * exp (-y)) :
    nup * K * Bul / (nl * gu / gl * Bul - nup * Bul) = K / (exp y - 1) := by
  subst enup
  simp only [Real.exp_add, Real.exp_sub, Real.exp_neg]
  field_simp

end SelfReversalOfASpectralLine
